import Mathlib

/-!
# Ring parameter of a polymer film during deprotection

The ring parameter of a polymer film is the mass of carbon atoms in rings divided by the total mass of the film. Protecting groups on the polymer are cleaved, and the released products leave the film completely; nothing else enters or leaves. Here a is the ring parameter before cleavage, f is the fraction of the protecting groups that has been cleaved, w is the fraction of the initial film mass that leaves when every group is cleaved, and q is the mass fraction of ring carbon in the departing material. All four are taken as positive, and 1 − f·w, the remaining fraction of the initial film mass, is nonzero. The mass balances of ring carbon and of the whole film give the ring parameter after cleavage as (a − f·w·q)/(1 − f·w).
-/

open Real

namespace RingParameterOfAPolymerFilm

/-- The ring parameter after a fraction f of the groups is cleaved, minus its initial value a, equals f·w·(a − q)/(1 − f·w). -/
theorem ring_parameter_change_eq (a w q f : ℝ) (ha : 0 < a) (hw : 0 < w) (hq : 0 < q) (hf : 0 < f) (hne : 1 - f * w ≠ 0) :
    (a - f * w * q) / (1 - f * w) - a = f * w * (a - q) / (1 - f * w) := by
  field_simp
  ring

/-- The derivative of the ring parameter with respect to the fraction cleaved f, at fixed a, w and q, is w·(a − q)/(1 − f·w)². -/
theorem deriv_ring_parameter_wrt_fraction_cleaved (a w q f : ℝ) (ha : 0 < a) (hw : 0 < w) (hq : 0 < q) (hf : 0 < f) (hne : 1 - f * w ≠ 0)
    (hne1 : (1 - f * w) ^ 2 ≠ 0) :
    deriv (fun f ↦ (a - f * w * q) / (1 - f * w)) f = w * (a - q) / (1 - f * w) ^ 2 := by
  have hder : HasDerivAt (fun f ↦ (a - f * w * q) / (1 - f * w)) _ f :=
    ((((hasDerivAt_id' _).mul_const w).mul_const q).const_sub a).fun_div (((hasDerivAt_id' _).mul_const w).const_sub 1) hne
  rw [hder.deriv]
  ring

end RingParameterOfAPolymerFilm
